import Mathlib

/-!
# Alumina thickness from a reduced native oxide: wrong metal balance versus oxygen balance

A uniform planar oxide MₓOᵧ of thickness h on GaAs is reduced completely by excess trimethylaluminium. All its oxygen is retained as a uniform Al₂O₃ film of the same area; no other oxygen enters, and other products add nothing to the film. Here x and y count the M and O atoms per formula unit, and Vox and Val are the volumes per mole of formula units of the native oxide and of alumina.

The oxygen balance gives the alumina thickness d = h·(y/3)·Val/Vox. Wrongly assuming that one Al atom replaces each M atom gives d_w = h·(x/2)·Val/Vox. The theorems take these two expressions as given and concern their ratio d_w/d. The mean oxidation state of M, with oxygen counted as −2, is q = 2y/x, so y = q·x/2. All variables are positive reals.
-/

open Real

namespace AluminaThicknessFromAReducedNative

/-- The thickness from the wrong metal balance divided by the thickness from the oxygen balance equals 3x/(2y), independent of the oxide thickness h and of both molar volumes. -/
theorem wrong_to_correct_thickness_ratio (x y h Vox Val : ℝ) (hx : 0 < x) (hy : 0 < y) (hh : 0 < h) (hVox : 0 < Vox)
    (hVal : 0 < Val) :
    h * (x / 2) * Val / Vox / (h * (y / 3) * Val / Vox) = 3 * x / (2 * y) := by
  field_simp

/-- With y = q·x/2, the thickness ratio 3x/(2y) equals 3/q, where q is the mean oxidation state of M. -/
theorem thickness_ratio_eq_three_div_oxidation_state (x q : ℝ) (hx : 0 < x) (hq : 0 < q) :
    3 * x / (2 * (q * x / 2)) = 3 / q := by
  field_simp

/-- For q > 0, the derivative of the thickness ratio 3/q with respect to the mean oxidation state q is −3/q². -/
theorem deriv_thickness_ratio_wrt_oxidation_state (q : ℝ) (hq : 0 < q) :
    deriv (fun q ↦ 3 / q) q = (-3) / q ^ 2 := by
  have hder : HasDerivAt (fun q ↦ 3 / q) _ q :=
    (hasDerivAt_const _ 3).fun_div (hasDerivAt_id' _) (by positivity)
  rw [hder.deriv]
  ring

end AluminaThicknessFromAReducedNative
